# With orbital-averaged U and J, the fully localised DFT+U correction is (U − J)/2 times the summed trace of n − n²

## Occupation matrices, U and J

Take an atom with a localised shell, such as the $d$ shell of a transition-metal ion, and choose a finite orthonormal set of orbitals that spans it. For each spin $s=\uparrow,\downarrow$ the occupation matrix $n_s$ records how the electrons of that spin fill these orbitals. Its diagonal entries are orbital occupations, its off-diagonal entries are coherences between orbitals, and its trace

$$N_s=\mathrm{Tr}\,n_s,\qquad N=N_\uparrow+N_\downarrow,$$

is the number of electrons of spin $s$ in the shell. The entries are taken to be real here. A physical occupation matrix is then symmetric with eigenvalues between 0 and 1, written $0\le n_s\le 1$. In formulas such as $\tfrac12-n_s$, the number stands for that multiple of the identity matrix.

Two energies describe the repulsion within the shell. The Coulomb parameter $U$ is the average cost of a pair of electrons with opposite spin. The exchange parameter $J$ is the average reduction of that cost when the spins are parallel, so a parallel pair costs $U-J$. Both are given constants here.

## What the +U term adds to the energy

Approximate density functionals often treat a localised shell poorly, partly because an electron in it interacts with its own density. DFT+U adds an explicit Hubbard interaction for the shell and subtracts an estimate of the shell repulsion that the functional already contains. The question is what remains after the subtraction, and what potential it exerts on the electrons.

The interaction energy is

$$E_{\rm int}=U N_\uparrow N_\downarrow+\frac{U-J}{2}\sum_s\left(N_s^2-\mathrm{Tr}\,n_s^2\right).$$

For a diagonal $n_s$ with occupations $f_i$, the bracket is $\sum_{i\neq j}f_if_j$. It counts parallel pairs in different orbitals, each twice, and leaves out the interaction of an orbital with itself.

The subtracted energy is the double counting in the fully localised limit,

$$E_{\rm dc}=\frac{U}{2}N(N-1)-\frac{J}{2}\sum_s N_s(N_s-1).$$

It knows only the two electron numbers. For whole numbers of electrons it assigns $U$ to each pair and takes off $J$ for each parallel pair. The same expression is used when the $N_s$ are fractional.

## The trace formula and its potential

The +U correction is the difference $E_U=E_{\rm int}-E_{\rm dc}$, and it satisfies

$$E_U=\frac{U-J}{2}\sum_s\mathrm{Tr}(n_s-n_s^2).$$

If the occupation matrices are displaced along $n_s+tX_s$, the derivative at $t=0$ is

$$\left.\frac{dE_U}{dt}\right|_{t=0}=\sum_s\mathrm{Tr}(V_sX_s),\qquad V_s=(U-J)\left(\tfrac12-n_s\right).$$

These two statements hold for all real square matrices, symmetric or not, and for all real $U$ and $J$. Two more use the physical bounds $0\le n_s\le1$. If $U\ge J$, then $E_U\ge0$. If $U>J$, then $E_{\rm int}=E_{\rm dc}$ exactly when $n_\uparrow^2=n_\uparrow$ and $n_\downarrow^2=n_\downarrow$, that is, when every eigenvalue is 0 or 1.

In an electronic-structure calculation with fixed $U>J$ and this orbital-averaged interaction, $E_U$ is therefore a penalty on fractional eigenvalues of the occupation matrices. The potential $V_s$ has the eigenvalue $-(U-J)/2$ on an eigenvector of $n_s$ with occupation 1, and $+(U-J)/2$ on one with occupation 0.

Whole electron numbers alone do not remove the penalty. Two orbitals of one spin, each half filled and with no coherence between them, hold one electron in total, yet $\mathrm{Tr}(n_s-n_s^2)=\tfrac12$, and they contribute $(U-J)/4$.

## How the Lean objects correspond to the physics

The type `m` labels the localised orbitals. It is finite, and both spins use the same set. The matrices `nu` and `nd` are $n_\uparrow$ and $n_\downarrow$; the name `nu` abbreviates "n up" and is not the Greek letter. The directions $X_\uparrow$ and $X_\downarrow$ are `Xu` and `Xd`.

The definitions `interaction` and `doubleCounting` are $E_{\rm int}$ and $E_{\rm dc}$. The second takes two real numbers `Nu` and `Nd` and no matrices, so its type shows that it can't respond to the distribution of electrons among the orbitals. The definition `correction` is the difference of the two, with the traces inserted as electron numbers. The trace formula is thus a theorem, `correction_eq`, and not a definition.

The matrix $V_s$ is `potential U J n`. In components, $\mathrm{Tr}(VX)=\sum_{ab}V_{ab}X_{ba}$, so $V_{ab}$ is the derivative with respect to the entry $n_{ba}$ when all entries are varied independently. For symmetric occupation matrices the order of the indices makes no difference.

The theorem `hasDerivAt_correction` states that the function $t\mapsto E_U(n_\uparrow+tX_\uparrow,\,n_\downarrow+tX_\downarrow)$ has the stated derivative at $t=0$. The two directions are arbitrary and independent, so varying one spin alone is the case in which the other direction is zero.

The bounds on the occupations appear as two hypotheses for each spin: `nu.PosSemidef` says $n_\uparrow\ge0$, and `(1 - nu).PosSemidef` says $n_\uparrow\le1$. Positive semidefiniteness includes symmetry of the matrix.

The interaction is postulated in its averaged form. An interaction that resolves the individual orbitals through a full set of Coulomb integrals is in general a different function of the occupation matrices. The matrices are real, whereas calculations with complex orbitals generally need complex Hermitian ones.

The step from this model to a running calculation is the projection of the Kohn–Sham states onto the localised orbitals. With each state weighted by its occupation, that projection produces $n_s$, and through the chain rule it turns the matrix $V_s$ into an operator acting on the states.

## Derivation by expansion of the traces

**The trace formula.** Insert $N=N_\uparrow+N_\downarrow$ into the first term of the double counting:

$$\frac U2N(N-1)=UN_\uparrow N_\downarrow+\frac U2\sum_s(N_s^2-N_s).$$

Subtracting the exchange part gives

$$E_{\rm dc}=UN_\uparrow N_\downarrow+\frac{U-J}{2}\sum_s(N_s^2-N_s).$$

In $E_{\rm int}-E_{\rm dc}$ the terms $UN_\uparrow N_\downarrow$ cancel, and so do the terms in $N_s^2$. What remains is

$$E_U=\frac{U-J}{2}\sum_s(N_s-\mathrm{Tr}\,n_s^2)=\frac{U-J}{2}\sum_s\mathrm{Tr}(n_s-n_s^2).$$

**The potential.** For one spin, drop the index $s$ and expand the square without assuming that $n$ and $X$ commute:

$$(n+tX)^2=n^2+t(nX+Xn)+t^2X^2.$$

Under the trace the two cross terms are equal, because $\mathrm{Tr}(Xn)=\mathrm{Tr}(nX)$. Hence

$$\begin{aligned}
\mathrm{Tr}\left[(n+tX)-(n+tX)^2\right]
&=\mathrm{Tr}(n-n^2)+t\,\mathrm{Tr}X-2t\,\mathrm{Tr}(nX)-t^2\,\mathrm{Tr}X^2\\
&=\mathrm{Tr}(n-n^2)+2t\,\mathrm{Tr}\left[(\tfrac12-n)X\right]-t^2\,\mathrm{Tr}X^2.
\end{aligned}$$

Multiply by $(U-J)/2$ and sum over the spins:

$$E_U(t)=E_U(0)+t\sum_s\mathrm{Tr}(V_sX_s)-t^2\,\frac{U-J}{2}\sum_s\mathrm{Tr}X_s^2.$$

This is exact for every $t$. The linear coefficient is the derivative at $t=0$. For symmetric directions $\mathrm{Tr}X_s^2\ge0$, so with $U>J$ the correction never curves upwards along such a line.

**The sign.** Let $0\le n\le1$. Then

$$n(1-n)n+(1-n)n(1-n)=(n^2-n^3)+(n-2n^2+n^3)=n-n^2.$$

For any vector $v$, symmetry of $n$ gives $v^{T}n(1-n)n\,v=(nv)^{T}(1-n)(nv)\ge0$. In the same way, $v^{T}(1-n)n(1-n)v=((1-n)v)^{T}n\,((1-n)v)\ge0$. So $n-n^2$ is positive semidefinite and its trace is nonnegative. With $U\ge J$ it follows that $E_U\ge0$.

**The case of equality.** Let $U>J$ and $E_{\rm int}=E_{\rm dc}$. Then $E_U=0$, and dividing by $(U-J)/2$ shows that the two nonnegative traces sum to zero. Each trace is therefore zero. A positive semidefinite matrix with zero trace has only zero eigenvalues, so it is the zero matrix, and $n_s^2=n_s$ for both spins. Conversely, if $n_s^2=n_s$ for both spins, the trace formula gives $E_U=0$.

At $U=J$ the two energies agree for all occupation matrices, so for a shell with at least one orbital this equivalence needs $U\ne J$.

## The complete Lean file

```lean
import Mathlib

open Matrix

namespace DFTPlusU

noncomputable section

variable {m : Type*} [Fintype m]

/-- Hubbard interaction energy of the occupation matrices `nu` (spin up) and `nd` (spin down),
with Coulomb parameter `U` and exchange parameter `J`. -/
def interaction (U J : ℝ) (nu nd : Matrix m m ℝ) : ℝ :=
  U * nu.trace * nd.trace
    + (U - J) / 2 * ((nu.trace ^ 2 - (nu * nu).trace) + (nd.trace ^ 2 - (nd * nd).trace))

/-- Double-counting energy in the fully localised limit, a function of the numbers `Nu` and `Nd`
of spin-up and spin-down electrons alone. -/
def doubleCounting (U J Nu Nd : ℝ) : ℝ :=
  U * (Nu + Nd) * (Nu + Nd - 1) / 2 - J / 2 * (Nu * (Nu - 1) + Nd * (Nd - 1))

/-- The +U correction to the energy: Hubbard interaction minus double counting. -/
def correction (U J : ℝ) (nu nd : Matrix m m ℝ) : ℝ :=
  interaction U J nu nd - doubleCounting U J nu.trace nd.trace

/-- The +U correction equals `(U - J)/2` times the sum over both spins of `Tr (n - n²)`. -/
theorem correction_eq (U J : ℝ) (nu nd : Matrix m m ℝ) :
    correction U J nu nd
      = (U - J) / 2 * ((nu - nu * nu).trace + (nd - nd * nd).trace) := by
  -- all terms quadratic in the electron numbers cancel
  simp only [correction, interaction, doubleCounting, Matrix.trace_sub]
  ring

variable [DecidableEq m]

/-- The +U potential `(U - J) (1/2 - n)` acting on the electrons of one spin with
occupation matrix `n`. -/
def potential (U J : ℝ) (n : Matrix m m ℝ) : Matrix m m ℝ :=
  (U - J) • ((1 / 2 : ℝ) • (1 : Matrix m m ℝ) - n)

/-- Exact change of `Tr (n - n²)` when the occupation matrix `n` is displaced by `t X`. -/
theorem trace_sub_sq_line (n X : Matrix m m ℝ) (t : ℝ) :
    ((n + t • X) - (n + t • X) * (n + t • X)).trace
      = (n - n * n).trace + 2 * t * (((1 / 2 : ℝ) • (1 : Matrix m m ℝ) - n) * X).trace
        - t ^ 2 * (X * X).trace := by
  -- cyclicity of the trace merges the two cross terms
  have h : (X * n).trace = (n * X).trace := Matrix.trace_mul_comm X n
  simp only [Matrix.add_mul, Matrix.mul_add, Matrix.sub_mul, Matrix.smul_mul, Matrix.mul_smul,
    Matrix.one_mul, Matrix.trace_add, Matrix.trace_sub, Matrix.trace_smul, smul_eq_mul]
  linear_combination (-t) * h

/-- Along a straight line of occupation matrices the +U correction is a quadratic polynomial:
the potential gives the linear term, and `-(U - J)/2` times the sum of `Tr X²` the quadratic one. -/
theorem correction_line (U J : ℝ) (nu nd Xu Xd : Matrix m m ℝ) (t : ℝ) :
    correction U J (nu + t • Xu) (nd + t • Xd)
      = correction U J nu nd
        + t * ((potential U J nu * Xu).trace + (potential U J nd * Xd).trace)
        - t ^ 2 * ((U - J) / 2 * ((Xu * Xu).trace + (Xd * Xd).trace)) := by
  rw [correction_eq, correction_eq, trace_sub_sq_line, trace_sub_sq_line]
  simp only [potential, Matrix.smul_mul, Matrix.trace_smul, smul_eq_mul]
  ring

/-- The directional derivative of the +U correction along `(Xu, Xd)` is the sum over both spins
of `Tr (V X)`, where `V = (U - J) (1/2 - n)` is the +U potential of that spin. -/
theorem hasDerivAt_correction (U J : ℝ) (nu nd Xu Xd : Matrix m m ℝ) :
    HasDerivAt (fun t : ℝ => correction U J (nu + t • Xu) (nd + t • Xd))
      ((potential U J nu * Xu).trace + (potential U J nd * Xd).trace) 0 := by
  simp only [correction_line]
  -- differentiate the quadratic polynomial at the origin
  refine HasDerivAt.congr_deriv
    ((((hasDerivAt_id' (0 : ℝ)).mul_const _).const_add _).fun_sub
      ((hasDerivAt_pow 2 (0 : ℝ)).mul_const _)) ?_
  simp

/-- If an occupation matrix satisfies `0 ≤ n ≤ 1`, then `n - n²` is positive semidefinite. -/
theorem posSemidef_sub_sq {n : Matrix m m ℝ} (h0 : n.PosSemidef) (h1 : (1 - n).PosSemidef) :
    (n - n * n).PosSemidef := by
  have a := h1.conjTranspose_mul_mul_same n
  have b := h0.conjTranspose_mul_mul_same (1 - n)
  rw [h0.isHermitian.eq] at a
  rw [h1.isHermitian.eq] at b
  -- split n(1 - n) into two manifestly positive pieces
  have e : n - n * n = n * (1 - n) * n + (1 - n) * n * (1 - n) := by noncomm_ring
  rw [e]
  exact a.add b

/-- For `J ≤ U` and occupation matrices between `0` and `1`, the +U correction is never
negative. -/
theorem correction_nonneg {U J : ℝ} (hUJ : J ≤ U) {nu nd : Matrix m m ℝ}
    (hu0 : nu.PosSemidef) (hu1 : (1 - nu).PosSemidef)
    (hd0 : nd.PosSemidef) (hd1 : (1 - nd).PosSemidef) :
    0 ≤ correction U J nu nd := by
  rw [correction_eq]
  exact mul_nonneg (by linarith)
    (add_nonneg (posSemidef_sub_sq hu0 hu1).trace_nonneg (posSemidef_sub_sq hd0 hd1).trace_nonneg)

/-- For `J < U` and occupation matrices between `0` and `1`, the double counting equals the
Hubbard interaction exactly when both occupation matrices are idempotent. -/
theorem interaction_eq_doubleCounting_iff {U J : ℝ} (hUJ : J < U) {nu nd : Matrix m m ℝ}
    (hu0 : nu.PosSemidef) (hu1 : (1 - nu).PosSemidef)
    (hd0 : nd.PosSemidef) (hd1 : (1 - nd).PosSemidef) :
    interaction U J nu nd = doubleCounting U J nu.trace nd.trace
      ↔ nu * nu = nu ∧ nd * nd = nd := by
  have hpos : 0 < (U - J) / 2 := by linarith
  have pu := posSemidef_sub_sq hu0 hu1
  have pd := posSemidef_sub_sq hd0 hd1
  have e := correction_eq U J nu nd
  unfold correction at e
  rw [← sub_eq_zero, e]
  constructor
  · intro h
    -- two nonnegative traces with vanishing sum both vanish
    have hs := (mul_eq_zero.mp h).resolve_left hpos.ne'
    have tu := pu.trace_nonneg
    have td := pd.trace_nonneg
    have zu : (nu - nu * nu).trace = 0 := by linarith
    have zd : (nd - nd * nd).trace = 0 := by linarith
    exact ⟨(sub_eq_zero.mp (pu.trace_eq_zero_iff.mp zu)).symm,
      (sub_eq_zero.mp (pd.trace_eq_zero_iff.mp zd)).symm⟩
  · rintro ⟨a, b⟩
    simp [a, b]

end

end DFTPlusU
```

```lean
#print axioms DFTPlusU.correction_line
#print axioms DFTPlusU.hasDerivAt_correction
#print axioms DFTPlusU.correction_nonneg
#print axioms DFTPlusU.interaction_eq_doubleCounting_iff
```

```
'DFTPlusU.correction_line' depends on axioms: [propext, Classical.choice, Quot.sound]
'DFTPlusU.hasDerivAt_correction' depends on axioms: [propext, Classical.choice, Quot.sound]
'DFTPlusU.correction_nonneg' depends on axioms: [propext, Classical.choice, Quot.sound]
'DFTPlusU.interaction_eq_doubleCounting_iff' depends on axioms: [propext, Classical.choice, Quot.sound]
```

## From the algebra to the Lean proofs

The proof of `correction_eq` unfolds the three energy definitions and splits the trace of each difference. What is left is an identity between real numbers, the traces of $n_s$ and of $n_s^2$, and `ring` carries out the cancellation of the quadratic terms.

The lemma `trace_sub_sq_line` is the expansion for one spin. Its auxiliary statement `h` is the cyclicity of the trace. The `simp only` call multiplies out the matrix products in their given order and moves the trace inside the sums. The two sides then differ only in that one contains $\mathrm{Tr}(Xn)$ where the other has a second $\mathrm{Tr}(nX)$. The call `linear_combination (-t) * h` removes this difference with the factor $-t$ that the cross terms carry.

In `correction_line` the trace formula is applied at the displaced and at the original matrices, and the expansion is then used once for each spin. This gives the quadratic polynomial $E_U(t)$. The proof of `hasDerivAt_correction` replaces the energy by that polynomial and differentiates it term by term. The constant contributes nothing, the linear term contributes its coefficient, and the derivative of $t^2$ vanishes at the origin. No matrix calculus is needed beyond the exact expansion.

The lemma `posSemidef_sub_sq` follows the argument for the sign. The facts `a` and `b` say that $n^{T}(1-n)n$ and $(1-n)^{T}n(1-n)$ are positive semidefinite, and the two rewrites use symmetry to remove the transposes. The splitting of $n-n^2$ is the equation `e`, which `noncomm_ring` proves by expanding products of matrices without reordering factors. The sum of the two pieces is then positive semidefinite.

For `correction_nonneg`, the trace formula turns the energy into a product of $(U-J)/2$ and a sum of two traces, and each factor is nonnegative.

The proof of `interaction_eq_doubleCounting_iff` first rewrites the equality of the two energies as the vanishing of their difference, to which the trace formula applies. In the forward direction, `hs` is the vanishing of the summed traces after the positive prefactor has been divided out. The facts `zu` and `zd` say that each trace is zero, and `trace_eq_zero_iff` passes from zero trace to the zero matrix. In the reverse direction, inserting $n_s^2=n_s$ makes both traces zero.
